import Mathlib

/-!
# Heights of a lattice vector and the basis displacement along the (111) normal of silicon

Silicon has the diamond structure: an fcc lattice with two atoms per lattice point, one at the lattice point and one displaced from it by (a/4)(1, 1, 1). Here a > 0 is the cubic lattice constant. The crystal is cut along (111), and all atoms keep their bulk positions. The height of a vector is its component along the unit normal (1, 1, 1)/√3, that is, the sum of its three Cartesian components divided by √3. The spacing of the (111) lattice planes is a/√3.
-/

open Real

namespace HeightsOfALatticeVectorAnd

/-- The fcc lattice vector (a/2)(1, 1, 0) has the height a/√3 along the (111) normal. -/
theorem lattice_vector_height_along_111 (a : ℝ) (ha : 0 < a) :
    a / 2 * (1 + 1 + 0) / √3 = a / √3 := by
  ring

/-- The displacement (a/4)(1, 1, 1) between the two atoms of a lattice point has a height along the (111) normal of three quarters of the lattice plane spacing a/√3. -/
theorem basis_displacement_height_along_111 (a : ℝ) (ha : 0 < a) :
    a / 4 * (1 + 1 + 1) / √3 = 3 / 4 * a / √3 := by
  ring

end HeightsOfALatticeVectorAnd
